import Mathlib

/-!
# Series and arithmetic mean permittivity of a mesh edge crossing a dielectric interface

A mesh edge of length hh joins nodes L and R, at electrostatic potentials pL and pR. A plane interface normal to the edge cuts it into a length h1 next to L, with permittivity ep1, and a length h2 next to R, with permittivity ep2. Thus hh = h1 + h2, and th is the fraction h1/hh. Both materials are linear, with constant positive permittivities. The potential is continuous and varies only along the edge, and there is no volume or sheet charge, so the displacement flux is uniform.

The two pieces have inverse capacitances per unit area s₁ = h1/ep1 and s₂ = h2/ep2, and the interface potential is (s₂·pL + s₁·pR)/(s₁ + s₂). The series permittivity is εₛ = hh/(s₁ + s₂), so 1/εₛ = th/ep1 + (1 − th)/ep2. The arithmetic mean is εₐ = th·ep1 + (1 − th)·ep2. The theorems are algebraic identities between these quantities.
-/

open Real

namespace SeriesAndArithmeticMeanPermittivityOf

/-- For pieces with capacitances per unit area c₁ = ep1/h1 and c₂ = ep2/h2, the coefficient c₁ − c₁²/(c₁ + c₂) left by eliminating a node on the interface equals the series value 1/(s₁ + s₂). -/
theorem eliminating_interface_node_gives_series_capacitance (h1 h2 ep1 ep2 : ℝ) (hh1 : 0 < h1) (hh2 : 0 < h2) (hep1 : 0 < ep1) (hep2 : 0 < ep2) :
    ep1 / h1 - (ep1 / h1) ^ 2 / (ep1 / h1 + ep2 / h2) = 1 / (h1 / ep1 + h2 / ep2) := by
  field_simp
  ring

/-- The potential interpolated along a straight line from L to R, taken at the interface, minus the interface potential equals h1/(h1 + h2) · (εₛ/ep1 − 1) · (pL − pR). -/
theorem linear_interpolation_error_at_interface (h1 h2 ep1 ep2 pL pR : ℝ) (hh1 : 0 < h1) (hh2 : 0 < h2) (hep1 : 0 < ep1) (hep2 : 0 < ep2) :
    pL - h1 / (h1 + h2) * (pL - pR) - (h2 / ep2 * pL + h1 / ep1 * pR) / (h1 / ep1 + h2 / ep2) = h1 / (h1 + h2) * ((h1 + h2) / (h1 / ep1 + h2 / ep2) / ep1 - 1) * (pL - pR) := by
  field_simp
  ring

/-- The ratio εₐ/εₛ of the arithmetic mean to the series permittivity equals 1 + th·(1 − th)·(ep1 − ep2)²/(ep1·ep2). -/
theorem ratio_of_arithmetic_mean_to_series_permittivity (ep1 ep2 th : ℝ) (hep1 : 0 < ep1) (hep2 : 0 < ep2) (hth : 0 < th) :
    (th * ep1 + (1 - th) * ep2) * (th / ep1 + (1 - th) / ep2) = 1 + th * (1 - th) * (ep1 - ep2) ^ 2 / (ep1 * ep2) := by
  field_simp
  ring

/-- For nonzero εₐ, the edge's inverse capacitance per unit area with the series permittivity minus that with the arithmetic mean, hh/εₛ − hh/εₐ, equals hh·th·(1 − th)·(ep1 − ep2)²/(εₐ·ep1·ep2). -/
theorem inverse_capacitance_shortfall_of_arithmetic_mean (ep1 ep2 hh th : ℝ) (hep1 : 0 < ep1) (hep2 : 0 < ep2) (hhh : 0 < hh) (hth : 0 < th)
    (hne : th * ep1 + (1 - th) * ep2 ≠ 0)
    (hne1 : (th * ep1 + (1 - th) * ep2) * ep1 * ep2 ≠ 0) :
    hh * (th / ep1 + (1 - th) / ep2) - hh / (th * ep1 + (1 - th) * ep2) = hh * th * (1 - th) * (ep1 - ep2) ^ 2 / ((th * ep1 + (1 - th) * ep2) * ep1 * ep2) := by
  field_simp
  ring

/-- The arithmetic mean εₐ minus th·(1 − th)·(√ep1 + √ep2)² equals the square of th·√ep1 − (1 − th)·√ep2. -/
theorem arithmetic_mean_minus_root_sum_term_is_square (ep1 ep2 th : ℝ) (hep1 : 0 < ep1) (hep2 : 0 < ep2) (hth : 0 < th) :
    th * ep1 + (1 - th) * ep2 - th * (1 - th) * (√ep1 + √ep2) ^ 2 = (th * √ep1 - (1 - th) * √ep2) ^ 2 := by
  grind

end SeriesAndArithmeticMeanPermittivityOf
